import Mathlib

/-!
# Active sites and oxide removal in fluorocarbon etching of SiO₂

In a CHF₃ plasma, SiO₂ surface sites are bare, active (with a CFₓ layer) or blocked by polymer, with steady-state area fractions th0, th1 and th2. Radicals attach to bare sites with probability s and block active sites with probability p. Per ion striking active surface, b sites become bare, each losing one SiO₂ unit; per ion striking blocked surface, g sites become active again. These coefficients are constant, and no other processes occur. The ratio of radical flux to ion flux is r.

For source power P, the ion flux is k·P and the radical flux is G·P/(P + Q), where G is its high-power limit and Q the power at which it reaches G/2. The flux ratio at power P is then rP = G/(k·(P + Q)).
-/

open Real

namespace ActiveSitesAndOxideRemovalIn

/-- The logarithmic slope of the active fraction with respect to the radical-to-ion flux ratio, d ln th1 / d ln r, equals the bare fraction minus the blocked fraction. -/
theorem log_slope_active_fraction_eq_bare_sub_blocked (s b p g r th1 th0 th2 : ℝ) (hs : 0 < s) (hb : 0 < b) (hp : 0 < p) (hg : 0 < g)
    (hr : 0 < r) (eth1 : th1 = 1 / (1 + b / (s * r) + p * r / g))
    (eth0 : th0 = b / (s * r) * th1) (eth2 : th2 = p * r / g * th1) :
    r * deriv (fun r ↦ log (1 / (1 + b / (s * r) + p * r / g))) r = th0 - th2 := by
  subst eth2 eth0 eth1
  have hder : HasDerivAt (fun r ↦ log (1 / (1 + b / (s * r) + p * r / g))) _ r :=
    ((hasDerivAt_const _ 1).fun_div ((((hasDerivAt_const _ b).fun_div ((hasDerivAt_id' _).const_mul s) (by positivity)).const_add 1).fun_add (((hasDerivAt_id' _).const_mul p).div_const g)) (by positivity)).log (by positivity)
  rw [hder.deriv]
  field_simp
  ring

/-- The number of SiO₂ units removed per unit area and time is k·P·b times the active fraction at flux ratio rP. Its logarithmic slope with respect to the source power P equals 1 minus the product of P/(P + Q) and the difference between the bare and blocked fractions. -/
theorem log_slope_oxide_removal_rate_in_source_power (s b p g P Q G k rP : ℝ) (hs : 0 < s) (hb : 0 < b) (hp : 0 < p) (hg : 0 < g) (hP : 0 < P)
    (hQ : 0 < Q) (hG : 0 < G) (hk : 0 < k) (erP : rP = G / (k * (P + Q))) :
    P * deriv (fun P ↦ log (k * P * b * (1 / (1 + b / (s * (G / (k * (P + Q)))) + p * (G / (k * (P + Q))) / g)))) P = 1 - (b / (s * rP) * (1 / (1 + b / (s * rP) + p * rP / g)) - p * rP / g * (1 / (1 + b / (s * rP) + p * rP / g))) * P / (P + Q) := by
  subst erP
  have hder : HasDerivAt (fun P ↦ log (k * P * b * (1 / (1 + b / (s * (G / (k * (P + Q)))) + p * (G / (k * (P + Q))) / g)))) _ P :=
    ((((hasDerivAt_id' _).const_mul k).mul_const b).fun_mul ((hasDerivAt_const _ 1).fun_div ((((hasDerivAt_const _ b).fun_div (((hasDerivAt_const _ G).fun_div (((hasDerivAt_id' _).add_const Q).const_mul k) (by positivity)).const_mul s) (by positivity)).const_add 1).fun_add ((((hasDerivAt_const _ G).fun_div (((hasDerivAt_id' _).add_const Q).const_mul k) (by positivity)).const_mul p).div_const g)) (by positivity))).log (by positivity)
  rw [hder.deriv]
  field_simp
  ring

end ActiveSitesAndOxideRemovalIn
